import Mathlib

/-!
# Minimum hydrogen pressure for a carbon target in a deposited metal film

A precursor brings n ligands per metal atom to a surface; every metal atom stays. Each ligand independently fragments (rate constant k_f), leaving c carbon atoms, or is hydrogenated and desorbs at rate k_h·h. The hydrogen coverage h follows dissociative equilibrium on equivalent, unblocked, non-interacting sites: KP(1−h)² = h², with H₂ pressure P and adsorption constant K. The film's carbon-to-metal ratio C/M gives the scaled carbon content y = (C/M)/(nc) = k_f/(k_f+k_h·h). A target X for C/M demands coverage r.

Symbols: pp = KP, ss = √(KP), ee = k_f/k_h, bb = ee/(1+ee), xx = X/(nc).

Arrhenius rate constants with equal prefactors give ee = exp(−ΔE/(k_B·T)) at temperature T, where ΔE is the fragmentation barrier minus the hydrogenation barrier. Then de = ΔE/k_B, ts is the ceiling temperature where r = 1, and dl = ts−T.
-/

open Real

namespace MinimumHydrogenPressureForACarbon

/-- The coverage h = √(KP)/(1+√(KP)) satisfies the dissociative adsorption equilibrium KP(1−h)² = h². -/
theorem coverage_satisfies_adsorption_equilibrium (pp : ℝ) (hpp : 0 < pp) :
    pp * (1 - √pp / (1 + √pp)) ^ 2 = (√pp / (1 + √pp)) ^ 2 := by
  field_simp
  rw [Real.sq_sqrt (by positivity)]
  ring

/-- At the coverage h = ss/(1+ss), the scaled carbon content ee/(ee+h) equals bb(1+ss)/(bb+ss), with bb = ee/(1+ee). -/
theorem carbon_content_at_equilibrium_coverage (ss ee : ℝ) (hss : 0 < ss) (hee : 0 < ee) :
    ee / (ee + ss / (1 + ss)) = ee / (1 + ee) * (1 + ss) / (ee / (1 + ee) + ss) := by
  field_simp
  ring

/-- At the coverage r = ee(1/xx−1), the scaled carbon content ee/(ee+r) equals the scaled target xx. -/
theorem demanded_coverage_gives_target_carbon (ee xx : ℝ) (hee : 0 < ee) (hxx : 0 < xx) (hne : ee + ee * (1 / xx - 1) ≠ 0) :
    ee / (ee + ee * (1 / xx - 1)) = xx := by
  field_simp
  ring

/-- With r = ee(1/xx−1) and bb = ee/(1+ee), the expression r/(1−r) for the threshold value of √(KP) equals bb(1−xx)/(xx−bb), provided the denominators are nonzero. -/
theorem threshold_root_pressure_in_terms_of_target (ee xx : ℝ) (hee : 0 < ee) (hxx : 0 < xx) (hne : 1 - ee * (1 / xx - 1) ≠ 0)
    (hne1 : xx - ee / (1 + ee) ≠ 0) :
    ee * (1 / xx - 1) / (1 - ee * (1 / xx - 1)) = ee / (1 + ee) * (1 - xx) / (xx - ee / (1 + ee)) := by
  field_simp
  ring

/-- Substituting ss = bb(1−xx)/(xx−bb) into the scaled carbon content bb(1+ss)/(bb+ss) gives the scaled target xx, provided the denominators are nonzero. -/
theorem threshold_root_pressure_gives_target_carbon (bb xx : ℝ) (hbb : 0 < bb) (hxx : 0 < xx) (hne : bb + bb * (1 - xx) / (xx - bb) ≠ 0)
    (hne1 : xx - bb ≠ 0) :
    bb * (1 + bb * (1 - xx) / (xx - bb)) / (bb + bb * (1 - xx) / (xx - bb)) = xx := by
  grind

/-- At ss = bb, that is, at the pressure P = bb²/K, the scaled carbon content is (1+bb)/2. -/
theorem carbon_content_at_lower_crossover (bb : ℝ) (hbb : 0 < bb) :
    bb * (1 + bb) / (bb + bb) = (1 + bb) / 2 := by
  field_simp
  ring

/-- At ss = 1, that is, at the pressure P = 1/K, the scaled carbon content is 2bb/(1+bb). -/
theorem carbon_content_at_half_coverage (bb : ℝ) (hbb : 0 < bb) :
    bb * (1 + 1) / (bb + 1) = 2 * bb / (1 + bb) := by
  ring

/-- For y = bb(1+√pp)/(bb+√pp), the local order in hydrogen pressure, −pp·d(ln y)/d(pp), equals (1−bb)√pp/[2(bb+√pp)(1+√pp)]. -/
theorem local_order_of_carbon_content_in_pressure (pp bb : ℝ) (hpp : 0 < pp) (hbb : 0 < bb) :
    (-pp) * deriv (fun pp ↦ log (bb * (1 + √pp) / (bb + √pp))) pp = (1 - bb) * √pp / (2 * (bb + √pp) * (1 + √pp)) := by
  have hder : HasDerivAt (fun pp ↦ log (bb * (1 + √pp) / (bb + √pp))) _ pp :=
    (((((hasDerivAt_id' _).sqrt (by positivity)).const_add 1).const_mul bb).fun_div (((hasDerivAt_id' _).sqrt (by positivity)).const_add bb) (by positivity)).log (by positivity)
  rw [hder.deriv]
  field_simp
  rw [Real.sq_sqrt (by positivity)]
  ring

/-- The combination (bb+ss)(1+ss)/ss, which appears in the denominator of the local order, equals 1 + bb + ss + bb/ss. -/
theorem local_order_denominator_expanded (ss bb : ℝ) (hss : 0 < ss) (hbb : 0 < bb) :
    (bb + ss) * (1 + ss) / ss = 1 + bb + ss + bb / ss := by
  field_simp
  ring

/-- At ss = √bb, that is, at P = bb/K, the geometric mean of bb²/K and 1/K, the local order equals (1−√bb)/[2(1+√bb)]. -/
theorem local_order_at_geometric_mean_pressure (bb : ℝ) (hbb : 0 < bb) :
    (1 - bb) * √bb / (2 * (bb + √bb) * (1 + √bb)) = (1 - √bb) / (2 * (1 + √bb)) := by
  grind

/-- At ss = √bb, that is, at the pressure P = bb/K, the scaled carbon content equals √bb. -/
theorem carbon_content_at_geometric_mean_pressure (bb : ℝ) (hbb : 0 < bb) :
    bb * (1 + √bb) / (bb + √bb) = √bb := by
  grind

/-- For the demanded coverage r = exp(de/ts − de/(ts−dl)), the derivative of 1−r with respect to dl, the distance below the ceiling temperature, equals de/ts² at dl = 0. -/
theorem slope_of_coverage_margin_at_ceiling_temperature (de ts : ℝ) (hde : 0 < de) (hts : 0 < ts) (hne : ts - 0 ≠ 0) :
    deriv (fun dl ↦ 1 - exp (de / ts - de / (ts - dl))) 0 = de / ts ^ 2 := by
  have hder : HasDerivAt (fun dl ↦ 1 - exp (de / ts - de / (ts - dl))) _ 0 :=
    (((hasDerivAt_const _ de).fun_div ((hasDerivAt_id' _).const_sub ts) (by positivity)).const_sub (de / ts)).exp.const_sub 1
  rw [hder.deriv]
  norm_num

end MinimumHydrogenPressureForACarbon
